import Mathlib

/-!
# Node equations of a six-transistor SRAM cell during a write

A six-transistor SRAM cell has storage nodes Q (voltage u, bit line at 0) and Q̄ (voltage v, bit line at the supply VDD), each with capacitance C. Transistors follow the square law with threshold Vt and gain k (pull-downs 2k). With V₀ = VDD−Vt and word-line voltage VW, put s = (VDD−u)/V₀, y = v/V₀, w = (VW−Vt)/V₀ and θ = Vt/V₀. The symbols fq and gq are the time derivatives of s and y, with time in units of C/(kV₀) and currents in units of kV₀². The current expressions are taken as given for the region s<θ, y<θ, y<w, s+y<1, s+w<1+θ, where Q's pull-down and Q̄'s pull-up are off. Equilibria are labelled by kap = w/y; sk, yk and wk are the parametrised values of s, y and w, and mk stands for (1−sk−yk)/yk.
-/

open Real

namespace NodeEquationsOfASixTransistor

/-- At node Q, the access current w²/2 minus the pull-up current ((1−y)² − (1−s−y)²)/2 equals the quadratic rate fq = w²/2 − (1−y)s + s²/2. -/
theorem access_minus_pull_up_current_eq_quadratic_rate (s y w fq : ℝ) (efq : fq = w ^ 2 / 2 - (1 - y) * s + s ^ 2 / 2) :
    w ^ 2 / 2 - ((1 - y) ^ 2 - (1 - s - y) ^ 2) / 2 = fq := by
  subst efq
  ring

/-- At node Q̄, the access current (w−y)²/2 minus the pull-down current (1−s)² − (1−s−y)² equals the quadratic rate gq = (w−y)²/2 − 2(1−s)y + y². -/
theorem access_minus_pull_down_current_eq_quadratic_rate (s y w gq : ℝ) (egq : gq = (w - y) ^ 2 / 2 - 2 * (1 - s) * y + y ^ 2) :
    (w - y) ^ 2 / 2 - ((1 - s) ^ 2 - (1 - s - y) ^ 2) = gq := by
  subst egq
  ring

/-- For kap > 0, let mk = ((kap−1)² − 2)/4, yk = 1/(1 + √(mk² + kap²)), sk = 1 − (1+mk)·yk and wk = kap·yk. Then the quadratic expression for the rate of y vanishes at (sk, yk, wk), stated here as 1 plus that expression being equal to 1. -/
theorem quadratic_rate_of_y_vanishes_on_parametrised_branch (kap mk yk sk wk : ℝ) (hkap : 0 < kap) (hne : 1 + √(mk ^ 2 + kap ^ 2) ≠ 0)
    (emk : mk = ((kap - 1) ^ 2 - 2) / 4) (eyk : yk = 1 / (1 + √(mk ^ 2 + kap ^ 2)))
    (esk : sk = 1 - (1 + mk) * yk) (ewk : wk = kap * yk) :
    1 + ((wk - yk) ^ 2 / 2 - 2 * (1 - sk) * yk + yk ^ 2) = 1 := by
  subst ewk esk eyk emk
  ring

end NodeEquationsOfASixTransistor
